import Mathlib

/-!
# Tikhonov regularisation in analytic continuation: identities for one singular mode

Imaginary-time quantum Monte Carlo data G = KA° + η depend on the true spectrum A° through a known real kernel K. The noise η has zero mean and uncorrelated components of standard deviation sg. The Tikhonov estimate minimises |G − KA|²/sg² + al·|A|² over real vectors A, with al > 0 independent of the noise; lam = al·sg².

The singular-value decomposition of K separates this problem into modes. For a mode with singular value s > 0 and left and right singular vectors u and v, g = u·G is the data component, x = v·A the trial spectrum's component and a = v·A° the true spectrum's component. The mode contributes (g − s·x)² + lam·x² to sg² times the minimised function. With the filter factor f = s²/(s² + lam), its mean squared error is the squared bias (1 − f)²·a² plus the variance sg²·f²/s².
-/

open Real

namespace TikhonovRegularisationInAnalyticContinuationIdentities

/-- For positive s and lam, a mode's misfit plus penalty, (g − s·x)² + lam·x², equals (s² + lam) times the squared distance of x from s·g/(s² + lam), plus the term lam·g²/(s² + lam), which does not depend on x. -/
theorem mode_objective_completed_square (s lam g x : ℝ) (hs : 0 < s) (hlam : 0 < lam) :
    (g - s * x) ^ 2 + lam * x ^ 2 = (s ^ 2 + lam) * (x - s * g / (s ^ 2 + lam)) ^ 2 + lam * g ^ 2 / (s ^ 2 + lam) := by
  field_simp
  ring

/-- For positive s, sg and al, 1/(4·al) minus a mode's Tikhonov variance sg²·s²/(s² + al·sg²)² equals the square (s² − al·sg²)² divided by the positive quantity 4·al·(s² + al·sg²)². -/
theorem quarter_inverse_alpha_minus_mode_variance (s sg al : ℝ) (hs : 0 < s) (hsg : 0 < sg) (hal : 0 < al) :
    1 / (4 * al) - sg ^ 2 * s ^ 2 / (s ^ 2 + al * sg ^ 2) ^ 2 = (s ^ 2 - al * sg ^ 2) ^ 2 / (4 * al * (s ^ 2 + al * sg ^ 2) ^ 2) := by
  field_simp
  ring

/-- For positive s, lam and sg, the derivative of a mode's squared bias plus variance with respect to lam, at fixed s, sg and a, is 2·s²·(lam·a² − sg²)/(s² + lam)³. -/
theorem mode_mean_squared_error_deriv_lam (s lam sg a : ℝ) (hs : 0 < s) (hlam : 0 < lam) (hsg : 0 < sg) :
    deriv (fun lam ↦ (1 - s ^ 2 / (s ^ 2 + lam)) ^ 2 * a ^ 2 + sg ^ 2 * (s ^ 2 / (s ^ 2 + lam)) ^ 2 / s ^ 2) lam = 2 * s ^ 2 * (lam * a ^ 2 - sg ^ 2) / (s ^ 2 + lam) ^ 3 := by
  have hder : HasDerivAt (fun lam ↦ (1 - s ^ 2 / (s ^ 2 + lam)) ^ 2 * a ^ 2 + sg ^ 2 * (s ^ 2 / (s ^ 2 + lam)) ^ 2 / s ^ 2) _ lam :=
    (((((hasDerivAt_const _ (s ^ 2)).fun_div ((hasDerivAt_id' _).const_add (s ^ 2)) (by positivity)).const_sub 1).fun_pow 2).mul_const (a ^ 2)).fun_add (((((hasDerivAt_const _ (s ^ 2)).fun_div ((hasDerivAt_id' _).const_add (s ^ 2)) (by positivity)).fun_pow 2).const_mul (sg ^ 2)).div_const (s ^ 2))
  rw [hder.deriv]
  grind

end TikhonovRegularisationInAnalyticContinuationIdentities
